import Mathlib

/-!
# Poisson–Boltzmann source terms for a binary salt and the contact slope of a trial potential

In Poisson–Boltzmann theory of hard-sphere ions of diameter a, a neutral binary salt has charges zp·e and −zm·e and densities ν/zp and ν/zm (e: elementary charge). Symmetry of the cation–anion pair distribution would require the mean potential at distance r from an ion to be its charge times a function f(r) common to both species. Assuming this, with v = e²f/(k_BT) and permittivity ε, the equations around a cation and an anion read ∇²f = (ν/ε)·Fp and ∇²f = (ν/ε)·Fm, respectively.

For a symmetric salt with charges ±q, the reduced potential qψ/(k_BT), with ψ the mean potential around an ion, is approximated by a two-exponential trial function of x = r/a. Here w is its contact value (x = 1), ks is a divided by the Debye screening length, and ms and Bs are the second exponential's dimensionless decay constant and amplitude.
-/

open Real

namespace PoissonBoltzmannSourceTermsForA

/-- Around a central cation, minus the Boltzmann-weighted charge density in units of νe, divided by the cation's charge number zp, equals Fp = (exp(zp·zm·v) − exp(−zp²·v))/zp, for positive zp, zm and v. -/
theorem source_term_around_cation (v zp zm Fp : ℝ) (hv : 0 < v) (hzp : 0 < zp) (hzm : 0 < zm)
    (eFp : Fp = (exp (zp * zm * v) - exp ((-zp ^ 2) * v)) / zp) :
    (-(1 / zp * zp * exp ((-zp) * zp * v) + 1 / zm * (-zm) * exp (zm * zp * v))) / zp = Fp := by
  subst eFp
  field_simp
  ring

/-- Around a central anion, minus the Boltzmann-weighted charge density in units of νe, divided by the anion's charge number −zm, equals Fm = (exp(zp·zm·v) − exp(−zm²·v))/zm, for positive zp, zm and v. -/
theorem source_term_around_anion (v zp zm Fm : ℝ) (hv : 0 < v) (hzp : 0 < zp) (hzm : 0 < zm) (hne : -zm ≠ 0)
    (eFm : Fm = (exp (zp * zm * v) - exp ((-zm ^ 2) * v)) / zm) :
    (-(1 / zp * zp * exp ((-zp) * (-zm) * v) + 1 / zm * (-zm) * exp (zm * (-zm) * v))) / (-zm) = Fm := by
  subst eFm
  field_simp
  ring

/-- For positive w, ks, ms and Bs, minus the derivative with respect to x of the trial potential ((w − Bs)·exp(−ks·(x − 1)) + Bs·exp(−ms·(x − 1)))/x at contact, x = 1, equals (1 + ks)·w + Bs·(ms − ks). -/
theorem trial_potential_slope_at_contact (w ks ms Bs : ℝ) (hw : 0 < w) (hks : 0 < ks) (hms : 0 < ms) (hBs : 0 < Bs) :
    -deriv (fun x ↦ ((w - Bs) * exp ((-ks) * (x - 1)) + Bs * exp ((-ms) * (x - 1))) / x) 1 = (1 + ks) * w + Bs * (ms - ks) := by
  have hder : HasDerivAt (fun x ↦ ((w - Bs) * exp ((-ks) * (x - 1)) + Bs * exp ((-ms) * (x - 1))) / x) _ 1 :=
    (((((hasDerivAt_id' _).sub_const 1).const_mul (-ks)).exp.const_mul (w - Bs)).fun_add ((((hasDerivAt_id' _).sub_const 1).const_mul (-ms)).exp.const_mul Bs)).fun_div (hasDerivAt_id' _) (by positivity)
  rw [hder.deriv]
  simp
  ring

end PoissonBoltzmannSourceTermsForA
